import Mathlib

/-!
# Logarithmic slopes of the Frumkin and dissociative adsorption isotherms

The disulfide SPS adsorbs reversibly from an ideal dilute solution of concentration c on a model gold electrode with equivalent sites, each holding at most one particle. The coverage is θ, and c½ is the concentration giving half coverage.

Assuming that one molecule becomes one adsorbed particle, which ignores dissociation, gives the Frumkin isotherm ln(c/c½) = ln(θ/(1 − θ)) + g(θ − 1/2). In the first theorem, t is θ, and g = W/(k_B T) is the mean-field interaction W in units of the thermal energy, positive for repulsion.

If each molecule instead dissociates into two independent thiolates on two sites, θ/(1 − θ) = √(Kc) with K = 1/c½. In the second theorem, z is Kc, so θ = √z/(1 + √z).

Both isotherms are taken as premises, and log is the natural logarithm.
-/

open Real

namespace LogarithmicSlopesOfTheFrumkinAnd

/-- For the Frumkin isotherm with repulsion g > 0 and coverage t > 0, the slope d ln θ/d ln c, written as the reciprocal of t · d ln(c/c½)/dt, equals 1/(1/(1 − t) + g t), provided the denominators are nonzero. -/
theorem frumkin_isotherm_log_slope (t g : ℝ) (ht : 0 < t) (hg : 0 < g)
    (hne : t * deriv (fun t ↦ log (t / (1 - t)) + g * (t - 1 / 2)) t ≠ 0) (hne1 : 1 - t ≠ 0)
    (hne2 : 1 / (1 - t) + g * t ≠ 0) :
    1 / (t * deriv (fun t ↦ log (t / (1 - t)) + g * (t - 1 / 2)) t) = 1 / (1 / (1 - t) + g * t) := by
  have hder : HasDerivAt (fun t ↦ log (t / (1 - t)) + g * (t - 1 / 2)) _ t :=
    (((hasDerivAt_id' _).fun_div ((hasDerivAt_id' _).const_sub 1) hne1).log (by positivity)).fun_add (((hasDerivAt_id' _).sub_const (1 / 2)).const_mul g)
  rw [hder.deriv]
  field_simp
  ring

/-- For the dissociative isotherm θ = √z/(1 + √z) with z = Kc > 0, the slope d ln θ/d ln c, written as z · d ln θ/dz, equals (1 − θ)/2. -/
theorem dissociative_isotherm_log_slope (z : ℝ) (hz : 0 < z) :
    z * deriv (fun z ↦ log (√z / (1 + √z))) z = (1 - √z / (1 + √z)) / 2 := by
  have hder : HasDerivAt (fun z ↦ log (√z / (1 + √z))) _ z :=
    (((hasDerivAt_id' _).sqrt (by positivity)).fun_div (((hasDerivAt_id' _).sqrt (by positivity)).const_add 1) (by positivity)).log (by positivity)
  rw [hder.deriv]
  grind

end LogarithmicSlopesOfTheFrumkinAnd
